import Mathlib

/-!
# Apparent Curie–Weiss law of a paraelectric film with a dead layer

A paraelectric film between parallel metal electrodes consists of an interior of thickness tb and a dead layer of thickness td; its total thickness is ttot = tb + td. At temperature T > T0 the interior has the relative permittivity C0/(T − T0), with Curie constant C0 and Curie–Weiss temperature T0. The dead layer has the constant relative permittivity kd. The response is linear and the film carries no free charge, so the layers act in series. The apparent relative permittivity kapp is that of a homogeneous layer of thickness ttot with the same capacitance per area: kapp = ttot / (tb·(T − T0)/C0 + td/kd). The apparent Curie constant is Cp = C0·ttot/tb, and the apparent Curie–Weiss temperature is Tp = T0 − C0·td/(kd·tb).
-/

open Real

namespace ApparentCurieWeissLawOfA

/-- The apparent relative permittivity of the film, given by the series law, has the Curie–Weiss form Cp/(T − Tp). -/
theorem apparent_relative_permittivity_eq_curie_weiss (tb td kd C0 T T0 ttot Cp Tp kapp : ℝ) (htb : 0 < tb) (htd : 0 < td) (hkd : 0 < kd)
    (hC0 : 0 < C0) (hT : 0 < T) (hT0 : 0 < T0) (hne : tb * (T - T0) / C0 + td / kd ≠ 0)
    (hne1 : T - Tp ≠ 0) (ettot : ttot = tb + td) (eCp : Cp = C0 * ttot / tb)
    (eTp : Tp = T0 - C0 * td / (kd * tb))
    (ekapp : kapp = ttot / (tb * (T - T0) / C0 + td / kd)) :
    kapp = Cp / (T - Tp) := by
  subst ekapp eTp eCp ettot
  field_simp
  ring

/-- At the temperature T0 + C0/kd, the apparent relative permittivity of the film equals the relative permittivity kd of the dead layer. -/
theorem apparent_relative_permittivity_eq_dead_layer_value (tb td kd C0 T0 : ℝ) (htb : 0 < tb) (htd : 0 < td) (hkd : 0 < kd) (hC0 : 0 < C0)
    (hT0 : 0 < T0) (hne : tb * (T0 + C0 / kd - T0) / C0 + td / kd ≠ 0) :
    (tb + td) / (tb * (T0 + C0 / kd - T0) / C0 + td / kd) = kd := by
  grind

/-- The apparent Curie–Weiss temperature lies below that of the interior by Cp·td/(kd·ttot). -/
theorem curie_weiss_temperature_shift (tb td kd C0 T0 ttot Cp Tp : ℝ) (htb : 0 < tb) (htd : 0 < td) (hkd : 0 < kd)
    (hC0 : 0 < C0) (hT0 : 0 < T0) (ettot : ttot = tb + td) (eCp : Cp = C0 * ttot / tb)
    (eTp : Tp = T0 - C0 * td / (kd * tb)) :
    T0 - Tp = Cp * td / (kd * ttot) := by
  subst eTp eCp ettot
  field_simp
  ring

/-- The thickness of the dead layer equals the total thickness times 1 − C0/Cp. -/
theorem dead_layer_thickness_from_curie_constants (tb td C0 ttot Cp : ℝ) (htb : 0 < tb) (htd : 0 < td) (hC0 : 0 < C0)
    (ettot : ttot = tb + td) (eCp : Cp = C0 * ttot / tb) :
    ttot * (1 - C0 / Cp) = td := by
  subst eCp ettot
  field_simp
  ring

/-- The relative permittivity of the dead layer equals the increase in the Curie constant, Cp − C0, divided by the decrease in the Curie–Weiss temperature, T0 − Tp. -/
theorem dead_layer_relative_permittivity_from_shifts (tb td kd C0 T0 ttot Cp Tp : ℝ) (htb : 0 < tb) (htd : 0 < td) (hkd : 0 < kd)
    (hC0 : 0 < C0) (hT0 : 0 < T0) (hne : T0 - Tp ≠ 0) (ettot : ttot = tb + td)
    (eCp : Cp = C0 * ttot / tb) (eTp : Tp = T0 - C0 * td / (kd * tb)) :
    (Cp - C0) / (T0 - Tp) = kd := by
  subst eTp eCp ettot
  field_simp
  ring

/-- The reciprocal of the apparent Curie constant is linear in 1/ttot, with intercept 1/C0 and slope −td/C0. -/
theorem inv_apparent_curie_constant_linear_in_inv_thickness (tb td C0 ttot Cp : ℝ) (htb : 0 < tb) (htd : 0 < td) (hC0 : 0 < C0)
    (ettot : ttot = tb + td) (eCp : Cp = C0 * ttot / tb) :
    1 / Cp = 1 / C0 - td / (C0 * ttot) := by
  subst eCp ettot
  field_simp
  ring

/-- The ratio Tp/Cp of the apparent Curie–Weiss temperature to the apparent Curie constant is linear in 1/ttot, with intercept T0/C0 and slope −td·(T0/C0 + 1/kd). -/
theorem apparent_temperature_constant_ratio_linear_in_inv_thickness (tb td kd C0 T0 ttot Cp Tp : ℝ) (htb : 0 < tb) (htd : 0 < td) (hkd : 0 < kd)
    (hC0 : 0 < C0) (hT0 : 0 < T0) (ettot : ttot = tb + td) (eCp : Cp = C0 * ttot / tb)
    (eTp : Tp = T0 - C0 * td / (kd * tb)) :
    Tp / Cp = T0 / C0 - td * (T0 / C0 + 1 / kd) / ttot := by
  subst eTp eCp ettot
  field_simp
  ring

end ApparentCurieWeissLawOfA
